import Mathlib

/-!
# Oxide coverage of a sputter target from an indium emission line

An In–Sn target is sputtered in Ar/O₂, and oxide covers a fraction th of it. The model takes the indium density in the plasma to be tau·Jf·(Ym·(1 − th) + Yp·th), with fixed transport factor tau, fixed ion flux Jf, and yields Ym and Yp of free indium atoms from metal and oxide.

The intensity y of an indium line is proportional to this density times the excitation factor gg, the product of electron density and excitation rate coefficient relative to its value for the metallic target. The corrected signal y/gg is therefore the indium density times a constant Cc that is the same in every target state. Sa and Sb are the corrected signals of the metallic (th = 0) and fully poisoned (th = 1) target. The coverage inferred from a reading y is (Sa − y/gg)/(Sa − Sb).
-/

open Real

namespace OxideCoverageOfASputterTarget

/-- If the signal is the indium density times the same constant Cc in the metallic, working and fully poisoned states, and the metallic and poisoned signals differ, then (metallic signal − working signal)/(metallic signal − poisoned signal) equals the coverage th. -/
theorem coverage_eq_normalized_signal_drop (Ym Yp tau Jf Cc th : ℝ) (hYm : 0 < Ym) (hYp : 0 < Yp) (htau : 0 < tau) (hJf : 0 < Jf)
    (hCc : 0 < Cc) (hth : 0 < th) (hne : Cc * tau * Jf * Ym - Cc * tau * Jf * Yp ≠ 0) :
    (Cc * tau * Jf * Ym - Cc * tau * Jf * (Ym * (1 - th) + Yp * th)) / (Cc * tau * Jf * Ym - Cc * tau * Jf * Yp) = th := by
  grind

/-- With the excitation factor gg and the distinct endpoint signals Sa and Sb held fixed, the derivative of the inferred coverage with respect to the line intensity y is −1/(gg·(Sa − Sb)). -/
theorem deriv_inferred_coverage_wrt_intensity (y gg Sa Sb : ℝ) (hy : 0 < y) (hgg : 0 < gg) (hSa : 0 < Sa) (hSb : 0 < Sb)
    (hne : Sa - Sb ≠ 0) (hne1 : gg * (Sa - Sb) ≠ 0) :
    deriv (fun y ↦ (Sa - y / gg) / (Sa - Sb)) y = (-1) / (gg * (Sa - Sb)) := by
  have hder : HasDerivAt (fun y ↦ (Sa - y / gg) / (Sa - Sb)) _ y :=
    (((hasDerivAt_id' _).div_const gg).const_sub Sa).div_const (Sa - Sb)
  rw [hder.deriv]
  field_simp

end OxideCoverageOfASputterTarget
